import Mathlib

/-!
# Pumping water out of a housing with adsorbing walls

A housing of volume Vs is pumped at speed Ss. It contains water vapour, a uniform Maxwellian gas of number density n at the wall temperature. The wall holds Ns molecules, dilute enough that the sticking probability and residence time ts are constant and desorption is first order. The wall captures Cs·n molecules per second, where Cs = sticking probability × wall area × mean molecular speed / 4. With wall and pump as the only sources and sinks, the balances in time t are

dNs/dt = Cs·n − Ns/ts (wall),
Vs·dn/dt = Ns/ts − (Cs + Ss)·n (gas).

The quasi-steady approximation sets the gas balance to zero and gives the emptying time τ_eff = ts·(1 + Cs/Ss). Without it, solutions proportional to exp(−t/u) have time constants u that are roots of the characteristic polynomial u² − (τ_eff + Vs/Ss)·u + ts·Vs/Ss. All variables in the theorems are positive.
-/

open Real

namespace PumpingWaterOutOfAHousing

/-- At the density n = Ns/(ts·(Cs + Ss)), desorption from the wall exactly balances the removal of gas by wall capture and pumping. -/
theorem quasi_steady_density_balances_gas (ts Cs Ss Ns : ℝ) (hts : 0 < ts) (hCs : 0 < Cs) (hSs : 0 < Ss) (hNs : 0 < Ns) :
    Ns / ts - (Cs + Ss) * Ns / (ts * (Cs + Ss)) = 0 := by
  field_simp
  ring

/-- At the quasi-steady density, the wall's capture rate minus its desorption rate equals −Ss·Ns/(ts·(Cs + Ss)). -/
theorem net_wall_rate_at_quasi_steady_density (ts Cs Ss Ns : ℝ) (hts : 0 < ts) (hCs : 0 < Cs) (hSs : 0 < Ss) (hNs : 0 < Ns) :
    Cs * Ns / (ts * (Cs + Ss)) - Ns / ts = (-Ss) * Ns / (ts * (Cs + Ss)) := by
  field_simp
  ring

/-- The time derivative of exp(−t/τ_eff), with τ_eff = ts·(1 + Cs/Ss), is Cs/(ts·(Cs + Ss)) − 1/ts times the exponential itself. That is, this exponential satisfies the wall balance with the quasi-steady density inserted. -/
theorem exponential_decay_solves_quasi_steady_wall_balance (ts Cs Ss t : ℝ) (hts : 0 < ts) (hCs : 0 < Cs) (hSs : 0 < Ss) (ht : 0 < t) :
    deriv (fun t ↦ exp ((-t) / (ts * (1 + Cs / Ss)))) t = (Cs / (ts * (Cs + Ss)) - 1 / ts) * exp ((-t) / (ts * (1 + Cs / Ss))) := by
  have hder : HasDerivAt (fun t ↦ exp ((-t) / (ts * (1 + Cs / Ss)))) _ t :=
    ((hasDerivAt_id' _).fun_neg.div_const (ts * (1 + Cs / Ss))).exp
  rw [hder.deriv]
  field_simp
  ring

/-- At u = τ_eff, the characteristic polynomial of the full wall and gas balances takes the value −(Vs/Ss)·ts·Cs/Ss. -/
theorem characteristic_polynomial_at_emptying_time (ts Cs Ss Vs : ℝ) (hts : 0 < ts) (hCs : 0 < Cs) (hSs : 0 < Ss) (hVs : 0 < Vs) :
    (ts * (1 + Cs / Ss)) ^ 2 - (ts * (1 + Cs / Ss) + Vs / Ss) * (ts * (1 + Cs / Ss)) + ts * Vs / Ss = (-(Vs / Ss)) * ts * Cs / Ss := by
  ring

end PumpingWaterOutOfAHousing
